# Projection Matrices at Operator-Norm Distance Below One Have Equal Rank

A projection is taken here to be a complex $n\times n$ matrix $P$ with $P^2=P$, and nothing more. Hermiticity, which makes the projection orthogonal, is a separate assumption that appears only where it is used. The distance between two projections $P$ and $Q$ is $\|P-Q\|$, where $\|A\|$ is the largest factor by which $A$ stretches the Euclidean length of a vector. With these choices, $\|P-Q\|<1$ forces $\operatorname{rank}P=\operatorname{rank}Q$, for oblique projections as well as orthogonal ones.

## Counting levels in an energy window

Let $H$ be a Hermitian matrix with eigenvalues $\lambda_i$ and orthonormal eigenvectors $u_i$, and let $S$ be a set of energies. The spectral projection onto the window $S$ is

$$P_S=\sum_{\lambda_i\in S}|u_i\rangle\langle u_i| .$$

Its rank is the number of levels in $S$, counted with multiplicity. If $P_S$ changes continuously with a parameter that ranges over a connected set, such as an interval, this number cannot change.

For non-interacting electrons in a finite orthonormal basis of spin orbitals, with every energy level, including all its degenerate states, either completely full or empty, $P_S$ with $S$ the occupied energies is the one-particle density matrix and its rank is the electron number. Two such density matrices at distance below one therefore describe equally many electrons.

## What the theorems assume and conclude

The index type `n` is finite, and its number of elements is the dimension. The line `open scoped Matrix.Norms.L2Operator` selects the norm described above.

- `rank_eq_of_norm_sub_lt_one` takes `P * P = P`, `Q * Q = Q` and `‖P - Q‖ < 1`, and concludes `P.rank = Q.rank`.
- `norm_sub_eq_one_of_rank_ne` adds Hermiticity of both matrices. If their ranks differ, their distance is exactly one.
- `rank_const_of_continuous` concerns a continuous family of projections over a space `X`. The condition `PreconnectedSpace X` says that the parameter space does not fall into separate parts; an interval of coupling strengths is an example.
- `levelCount_eq_of_norm_sub_lt_one` and `levelCount_const_of_continuous` restate the comparison and the continuity result for numbers of levels.

The definition `spectralProj hH S` is $P_S$, and `levelCount hH S` is the number of indices with $\lambda_i\in S$. Both take the proof `hH` that the matrix is Hermitian, because the eigenvalues and eigenvectors are obtained from it. The window is an arbitrary set of real numbers, and it may differ between two Hamiltonians or move along a family.

In `levelCount_const_of_continuous`, continuity of the spectral projection is assumed, not derived from continuity of the Hamiltonian. For a continuous family of Hamiltonians and a fixed window, it holds as long as no level touches a boundary point of the window. No bound on $\|P-Q\|$ in terms of the size of a perturbation of $H$ is proved either; the hypothesis $\|P-Q\|<1$ concerns the change in the projection itself. Infinite-dimensional spaces and continuous spectra are not covered.

## Equal rank from an invertible matrix

Put $D=P-Q$ with $\|D\|<1$. The Neumann series $\sum_{k\ge 0}D^k$ converges and is the inverse of $1-D$. Using $P^2=P$,

$$P(1-D)=P-P^2+PQ=PQ .$$

Multiplication on the right by an invertible matrix leaves the range of $P$ unchanged, so $\operatorname{rank}P=\operatorname{rank}(PQ)$. Every vector annihilated by $Q$ is annihilated by $PQ$, hence $\operatorname{rank}(PQ)\le\operatorname{rank}Q$. Together these give

$$\operatorname{rank}P\le\operatorname{rank}Q .$$

Only $P^2=P$ has been used so far. Since $\|Q-P\|=\|P-Q\|$ and $Q^2=Q$, exchanging the roles gives the reverse inequality.

## Orthogonal projections of different rank

For an orthogonal projection, let $R_P=2P-1$. This matrix is Hermitian, and

$$R_P^2=4P^2-4P+1=1 .$$

Therefore $\|R_P\|^2=\|R_P^\dagger R_P\|=\|1\|\le 1$. Since $2(P-Q)=R_P-R_Q$, the triangle inequality gives $2\|P-Q\|\le 2$, so the distance is at most one. If the ranks differ, the previous result excludes a distance below one, and only $\|P-Q\|=1$ remains.

## From nearby projections to a continuous family

Let $P(t)$ be a continuous family of projections and fix a parameter value $x$. The function $y\mapsto\|P(y)-P(x)\|$ is continuous and vanishes at $y=x$, so it is below one in a neighbourhood of $x$. The rank is constant on that neighbourhood. A locally constant function on a connected space is constant.

To pass to level counts, write $P_S=UFU^\dagger$, where the columns of the unitary matrix $U$ are the $u_i$ and $F$ is diagonal with entries $f_i=1$ if $\lambda_i\in S$ and $f_i=0$ otherwise. Then $F^2=F=F^\dagger$, and

$$P_S^2=UFU^\dagger UFU^\dagger=UF^2U^\dagger=P_S,\qquad P_S^\dagger=UF^\dagger U^\dagger=P_S .$$

The invertible factors $U$ and $U^\dagger$ do not alter the rank, so $\operatorname{rank}P_S=\operatorname{rank}F$, the number of entries equal to one.

## Two states of a two-level system

Take real amplitudes with $c^2+s^2=1$ and compare the projectors onto $(c,s)$ and $(1,0)$. Their difference is

$$D=\begin{pmatrix}c^2-1&cs\\cs&s^2\end{pmatrix}=\begin{pmatrix}-s^2&cs\\cs&s^2\end{pmatrix},\qquad D^2=s^2(c^2+s^2)\,1=s^2\,1 .$$

Since $D$ is Hermitian, $\|D\|^2=\|D^2\|=s^2$, so the distance is $|s|$. It is below one when the overlap $c$ is nonzero, because then $s^2=1-c^2<1$.

## The one-dimensional case

For $n=1$ the only projections are $0$ and $1$. They have ranks $0$ and $1$ and lie at distance one, so the strict inequality cannot be weakened to $\|P-Q\|\le 1$.

The same case shows what continuity of the projection contributes. The Hamiltonian $H(t)=t$ is continuous in the real parameter $t$, but its spectral projection onto the window $(0,\infty)$ jumps from $0$ to $1$ as the level enters, and the level count jumps with it.

## The Lean file

```lean
import Mathlib

open Matrix
open scoped Matrix.Norms.L2Operator

namespace SpectralProjectionRank

noncomputable section

variable {n : Type*} [Fintype n] [DecidableEq n]

/-- If `P` is a projection and `Q` is a matrix at operator-norm distance below one from it,
then the rank of `P` is at most the rank of `Q`. -/
theorem rank_le_of_norm_sub_lt_one {P Q : Matrix n n ℂ} (hP : P * P = P)
    (h : ‖P - Q‖ < 1) : P.rank ≤ Q.rank := by
  have : CompleteSpace (Matrix n n ℂ) := FiniteDimensional.complete ℂ _
  -- the Neumann series inverts `1 - (P - Q)`
  have hu : IsUnit (1 - (P - Q)) := ⟨Units.oneSub (P - Q) h, rfl⟩
  have hd : IsUnit (1 - (P - Q)).det := (Matrix.isUnit_iff_isUnit_det _).1 hu
  have e : P * (1 - (P - Q)) = P * Q := by
    rw [mul_sub, mul_sub, mul_one, hP]
    abel
  calc P.rank = (P * (1 - (P - Q))).rank :=
        (Matrix.rank_mul_eq_left_of_isUnit_det _ _ hd).symm
    _ = (P * Q).rank := by rw [e]
    _ ≤ Q.rank := Matrix.rank_mul_le_right P Q

/-- Two projections, orthogonal or oblique, whose difference has operator norm below one
have equal rank. -/
theorem rank_eq_of_norm_sub_lt_one {P Q : Matrix n n ℂ} (hP : P * P = P) (hQ : Q * Q = Q)
    (h : ‖P - Q‖ < 1) : P.rank = Q.rank :=
  le_antisymm (rank_le_of_norm_sub_lt_one hP h)
    (rank_le_of_norm_sub_lt_one hQ (by rwa [norm_sub_rev]))

/-- The reflection `2P - 1` built from an orthogonal projection has operator norm at most one. -/
theorem norm_reflection_le_one {P : Matrix n n ℂ} (hP : P * P = P) (hH : P.IsHermitian) :
    ‖P + P - 1‖ ≤ 1 := by
  have hs : star (P + P - 1) = P + P - 1 := by
    rw [star_sub, star_add, star_one, Matrix.star_eq_conjTranspose, hH.eq]
  have hsq : (P + P - 1) * (P + P - 1) = 1 := by
    have e : (P + P - 1) * (P + P - 1) = 4 • (P * P) - 4 • P + 1 := by noncomm_ring
    rw [e, hP, sub_self, zero_add]
  have h1 : ‖(1 : Matrix n n ℂ)‖ = ‖(1 : Matrix n n ℂ)‖ * ‖(1 : Matrix n n ℂ)‖ := by
    rw [← CStarRing.norm_star_mul_self, star_one, one_mul]
  have h2 : ‖(1 : Matrix n n ℂ)‖ = ‖P + P - 1‖ * ‖P + P - 1‖ := by
    rw [← CStarRing.norm_star_mul_self, hs, hsq]
  have h3 : ‖(1 : Matrix n n ℂ)‖ ≤ 1 := by nlinarith [norm_nonneg (1 : Matrix n n ℂ)]
  nlinarith [norm_nonneg (P + P - 1)]

/-- Two orthogonal projections of different rank lie at operator-norm distance exactly one. -/
theorem norm_sub_eq_one_of_rank_ne {P Q : Matrix n n ℂ} (hP : P * P = P) (hQ : Q * Q = Q)
    (hPH : P.IsHermitian) (hQH : Q.IsHermitian) (hr : P.rank ≠ Q.rank) : ‖P - Q‖ = 1 := by
  apply le_antisymm
  · -- `2(P - Q)` is a difference of two reflections
    have e : (2 : ℂ) • (P - Q) = (P + P - 1) - (Q + Q - 1) := by module
    have h := norm_sub_le (P + P - 1) (Q + Q - 1)
    rw [← e, norm_smul, Complex.norm_ofNat] at h
    linarith [norm_reflection_le_one hP hPH, norm_reflection_le_one hQ hQH]
  · by_contra hlt
    exact hr (rank_eq_of_norm_sub_lt_one hP hQ (not_le.1 hlt))

/-- Along a continuous family of projections over a connected parameter space the rank is
constant. -/
theorem rank_const_of_continuous {X : Type*} [TopologicalSpace X] [PreconnectedSpace X]
    {P : X → Matrix n n ℂ} (hc : Continuous P) (hP : ∀ t, P t * P t = P t) (s t : X) :
    (P s).rank = (P t).rank := by
  have hl : IsLocallyConstant (fun t => (P t).rank) := by
    rw [IsLocallyConstant.iff_eventually_eq]
    intro x
    have hn : Continuous fun y => ‖P y - P x‖ := (hc.sub continuous_const).norm
    have hev : {y | ‖P y - P x‖ < 1} ∈ nhds x :=
      (isOpen_lt hn continuous_const).mem_nhds (by simp)
    filter_upwards [hev] with y hy
    exact rank_eq_of_norm_sub_lt_one (hP y) (hP x) hy
  exact hl.apply_eq_of_preconnectedSpace s t

/-- The spectral projection of a Hermitian matrix onto the eigenvectors whose energies lie in
the window `S`. -/
def spectralProj {H : Matrix n n ℂ} (hH : H.IsHermitian) (S : Set ℝ) : Matrix n n ℂ :=
  (hH.eigenvectorUnitary : Matrix n n ℂ) *
    diagonal (fun i => S.indicator (fun _ => (1 : ℂ)) (hH.eigenvalues i)) *
    star (hH.eigenvectorUnitary : Matrix n n ℂ)

/-- The number of energy levels in the window `S`, counted with multiplicity. -/
def levelCount {H : Matrix n n ℂ} (hH : H.IsHermitian) (S : Set ℝ) : ℕ :=
  Nat.card {i // hH.eigenvalues i ∈ S}

/-- The spectral projection is an orthogonal projection, and its rank is the number of levels
in the window. -/
theorem spectralProj_spec {H : Matrix n n ℂ} (hH : H.IsHermitian) (S : Set ℝ) :
    spectralProj hH S * spectralProj hH S = spectralProj hH S ∧
      (spectralProj hH S).IsHermitian ∧ (spectralProj hH S).rank = levelCount hH S := by
  classical
  unfold spectralProj levelCount
  have hU := Matrix.mem_unitaryGroup_iff'.1 hH.eigenvectorUnitary.2
  set U : Matrix n n ℂ := (hH.eigenvectorUnitary : Matrix n n ℂ)
  set f : n → ℂ := fun i => S.indicator (fun _ => (1 : ℂ)) (hH.eigenvalues i) with hf
  have hDD : diagonal f * diagonal f = diagonal f := by
    rw [diagonal_mul_diagonal]
    congr 1
    funext i
    by_cases h : hH.eigenvalues i ∈ S <;> simp [hf, h]
  have hDs : star (diagonal f) = diagonal f := by
    rw [Matrix.star_eq_conjTranspose, diagonal_conjTranspose]
    congr 1
    funext i
    by_cases h : hH.eigenvalues i ∈ S <;> simp [hf, h]
  refine ⟨?_, ?_, ?_⟩
  · calc U * diagonal f * star U * (U * diagonal f * star U)
        = U * diagonal f * (star U * U) * diagonal f * star U := by simp only [mul_assoc]
      _ = U * (diagonal f * diagonal f) * star U := by rw [hU, mul_one, mul_assoc U]
      _ = U * diagonal f * star U := by rw [hDD]
  · change star (U * diagonal f * star U) = U * diagonal f * star U
    rw [star_mul, star_mul, star_star, hDs, mul_assoc]
  · -- the unitary factors do not change the rank
    rw [Matrix.rank_mul_eq_left_of_isUnit_det _ _ (Matrix.isUnit_det_of_right_inverse hU),
      Matrix.rank_mul_eq_right_of_isUnit_det _ _ (Matrix.isUnit_det_of_left_inverse hU),
      Matrix.rank_diagonal, ← Nat.card_eq_fintype_card]
    exact Nat.card_congr (Equiv.subtypeEquivRight fun i => by simp [hf, Set.indicator_apply])

/-- Two Hamiltonians whose spectral projections differ by less than one in operator norm have
equally many levels in their respective windows. -/
theorem levelCount_eq_of_norm_sub_lt_one {H K : Matrix n n ℂ} (hH : H.IsHermitian)
    (hK : K.IsHermitian) (S T : Set ℝ) (h : ‖spectralProj hH S - spectralProj hK T‖ < 1) :
    levelCount hH S = levelCount hK T := by
  rw [← (spectralProj_spec hH S).2.2, ← (spectralProj_spec hK T).2.2]
  exact rank_eq_of_norm_sub_lt_one (spectralProj_spec hH S).1 (spectralProj_spec hK T).1 h

/-- If the spectral projection of a family of Hamiltonians varies continuously over a connected
parameter space, the number of levels in the (possibly moving) window is constant. -/
theorem levelCount_const_of_continuous {X : Type*} [TopologicalSpace X] [PreconnectedSpace X]
    {H : X → Matrix n n ℂ} (hH : ∀ t, (H t).IsHermitian) (S : X → Set ℝ)
    (hc : Continuous fun t => spectralProj (hH t) (S t)) (s t : X) :
    levelCount (hH s) (S s) = levelCount (hH t) (S t) := by
  rw [← (spectralProj_spec (hH s) (S s)).2.2, ← (spectralProj_spec (hH t) (S t)).2.2]
  exact rank_const_of_continuous hc (fun t => (spectralProj_spec (hH t) (S t)).1) s t

/-- The two-level matrix `|v⟩⟨v|` for the real amplitude vector `v = (c, s)`. -/
def mixProj (c s : ℝ) : Matrix (Fin 2) (Fin 2) ℂ :=
  !![(c : ℂ) ^ 2, (c : ℂ) * s; (c : ℂ) * s, (s : ℂ) ^ 2]

/-- For normalised amplitudes `(c, s)` with `c ≠ 0`, the matrices `mixProj c s` and
`mixProj 1 0` are projections at operator-norm distance `|s|`, which is below one. -/
theorem rank_eq_of_norm_sub_lt_one_witness {c s : ℝ} (h : c ^ 2 + s ^ 2 = 1) (hc : c ≠ 0) :
    mixProj c s * mixProj c s = mixProj c s ∧ mixProj 1 0 * mixProj 1 0 = mixProj 1 0 ∧
      ‖mixProj c s - mixProj 1 0‖ = |s| ∧ |s| < 1 := by
  have idem : ∀ a b : ℝ, a ^ 2 + b ^ 2 = 1 → mixProj a b * mixProj a b = mixProj a b := by
    intro a b hab
    have hab' : (a : ℂ) ^ 2 + (b : ℂ) ^ 2 = 1 := by exact_mod_cast hab
    ext i j
    fin_cases i <;> fin_cases j <;> simp [mixProj, Matrix.mul_apply, Fin.sum_univ_two]
    · linear_combination (a : ℂ) ^ 2 * hab'
    · linear_combination (a : ℂ) * b * hab'
    · linear_combination (a : ℂ) * b * hab'
    · linear_combination (b : ℂ) ^ 2 * hab'
  have herm : ∀ a b : ℝ, star (mixProj a b) = mixProj a b := by
    intro a b
    ext i j
    fin_cases i <;> fin_cases j <;> simp [mixProj, Matrix.star_apply]
  have h' : (c : ℂ) ^ 2 + (s : ℂ) ^ 2 = 1 := by exact_mod_cast h
  -- the difference squares to a multiple of the identity
  have hD : (mixProj c s - mixProj 1 0) * (mixProj c s - mixProj 1 0)
      = ((s : ℂ) ^ 2) • (1 : Matrix (Fin 2) (Fin 2) ℂ) := by
    ext i j
    fin_cases i <;> fin_cases j <;> simp [mixProj, Matrix.mul_apply, Fin.sum_univ_two]
    · linear_combination ((c : ℂ) ^ 2 - 1) * h'
    · linear_combination (c : ℂ) * s * h'
    · linear_combination (c : ℂ) * s * h'
    · linear_combination (s : ℂ) ^ 2 * h'
  refine ⟨idem c s h, idem 1 0 (by norm_num), ?_, ?_⟩
  · have hn : ‖mixProj c s - mixProj 1 0‖ ^ 2 = |s| ^ 2 := by
      rw [sq, ← CStarRing.norm_star_mul_self, star_sub, herm, herm, hD, norm_smul,
        CStarRing.norm_one, mul_one, norm_pow, Complex.norm_real, Real.norm_eq_abs]
    exact (sq_eq_sq₀ (norm_nonneg _) (abs_nonneg _)).1 hn
  · have hpos : 0 < c ^ 2 := by positivity
    exact (sq_lt_one_iff_abs_lt_one s).1 (by linarith)

end

end SpectralProjectionRank
```

```lean
#print axioms SpectralProjectionRank.rank_eq_of_norm_sub_lt_one
#print axioms SpectralProjectionRank.norm_sub_eq_one_of_rank_ne
#print axioms SpectralProjectionRank.levelCount_eq_of_norm_sub_lt_one
#print axioms SpectralProjectionRank.levelCount_const_of_continuous
```

```
'SpectralProjectionRank.rank_eq_of_norm_sub_lt_one' depends on axioms: [propext, Classical.choice, Quot.sound]
'SpectralProjectionRank.norm_sub_eq_one_of_rank_ne' depends on axioms: [propext, Classical.choice, Quot.sound]
'SpectralProjectionRank.levelCount_eq_of_norm_sub_lt_one' depends on axioms: [propext, Classical.choice, Quot.sound]
'SpectralProjectionRank.levelCount_const_of_continuous' depends on axioms: [propext, Classical.choice, Quot.sound]
```

## How the proof follows the derivation

**Rank comparison.** In `rank_le_of_norm_sub_lt_one`, `Units.oneSub` supplies the Neumann-series inverse of `1 - (P - Q)`. The fact is then passed to the determinant, the form in which the rank lemma wants invertibility. The equation `e` is $P(1-D)=PQ$, and the `calc` block is the chain from $\operatorname{rank}P$ to $\operatorname{rank}Q$. The equality theorem applies this lemma in both directions and joins the results with `le_antisymm`.

**Reflections.** The lemma `norm_reflection_le_one` writes $2P-1$ as `P + P - 1`. Its steps `hs` and `hsq` show that the matrix is Hermitian and squares to the identity. The identity $\|A^\dagger A\|=\|A\|^2$, called `CStarRing.norm_star_mul_self`, then gives $\|1\|=\|1\|^2$ and $\|1\|=\|2P-1\|^2$. The first yields $\|1\|\le 1$, which also holds in dimension zero, where the norm of the identity is zero. In `norm_sub_eq_one_of_rank_ne`, the upper bound comes from the difference of two reflections, and the lower bound from a contradiction with the equal-rank theorem.

**Continuous families.** In `rank_const_of_continuous`, `hev` states that the points at which the distance is below one form a neighbourhood of `x`. The equal-rank theorem applied there makes the rank locally constant, and `apply_eq_of_preconnectedSpace` extends this to the whole parameter space.

**Spectral projections.** In `spectralProj_spec`, `hDD` and `hDs` state that the diagonal matrix of zeros and ones is idempotent and Hermitian; each is checked entry by entry, according to whether the eigenvalue lies in the window. The first goal follows by multiplying out with $U^\dagger U=1$, and the second by taking the adjoint of the product. For the third, two rank lemmas remove the unitary factors and `Matrix.rank_diagonal` counts the nonzero entries. The two level-count theorems replace each count by a rank and apply the corresponding result for projections.

**The two-level example.** In `rank_eq_of_norm_sub_lt_one_witness`, `idem` proves that `mixProj` is idempotent for normalised amplitudes, and `hD` proves $D^2=s^2\,1$. Both compare the four matrix entries, with `linear_combination` inserting multiples of the normalisation condition. The step `hn` turns `hD` into $\|D\|^2=|s|^2$, and the nonnegativity of both sides allows the square root to be taken. The final bound uses $c^2>0$.
